import Mathlib

/-!
# Vlasov equation identities for electrons at an oscillating sheath edge

Collisionless electrons in a quasineutral plasma with fixed ions reflect elastically from an oscillating sheath edge; motion is one-dimensional.

For uniform ion density, the electron Maxwellian drifts with the edge. Here t is time in units of the inverse driving frequency, and v is the electron velocity in units of the thermal speed √(2Ts/ms). The edge's velocity amplitude is set equal to this speed, so the drift is sin t and the acceleration is cos t.

For weakly nonuniform ion density, the Vlasov equation is linearised in the edge's frame, where w is the electron velocity. The electrons have mass ms, temperature Ts (in energy units), unperturbed density ns and normalised Maxwellian gM. A Fourier component with wavenumber ks and angular frequency Om has potential energy amplitude Vs and perturbs the distribution function with amplitude f1. The symbol z stands for its phase velocity Om/ks.
-/

open Real

namespace VlasovEquationIdentitiesForElectronsAt

/-- For t > 0, the time derivative of the drifting Maxwellian exp(−(v − sin t)²) equals −cos t times its velocity derivative. This is the spatially uniform Vlasov equation with acceleration cos t. -/
theorem drifting_maxwellian_satisfies_uniform_vlasov (t v : ℝ) (ht : 0 < t) :
    deriv (fun t ↦ exp (-(v - sin t) ^ 2)) t = (-cos t) * deriv (fun v ↦ exp (-(v - sin t) ^ 2)) v := by
  have hder1 : HasDerivAt (fun t ↦ exp (-(v - sin t) ^ 2)) _ t :=
    (((hasDerivAt_id' _).sin.const_sub v).fun_pow 2).fun_neg.exp
  have hder2 : HasDerivAt (fun v ↦ exp (-(v - sin t) ^ 2)) _ v :=
    (((hasDerivAt_id' _).sub_const (sin t)).fun_pow 2).fun_neg.exp
  rw [hder1.deriv, hder2.deriv]
  ring

/-- For positive ks, Om, ms, Ts, ns and Vs, and away from the resonance w = Om/ks, the perturbation f1 = −(ns·Vs/Ts)·w·gM/(w − Om/ks) of the Maxwellian satisfies the linearised Vlasov equation (ks·w − Om)·f1 = (ks·Vs·ns/ms)·dgM/dw. -/
theorem perturbation_satisfies_linearised_vlasov (ks Om ms Ts ns Vs w gM f1 : ℝ) (hks : 0 < ks) (hOm : 0 < Om) (hms : 0 < ms)
    (hTs : 0 < Ts) (hns : 0 < ns) (hVs : 0 < Vs) (hne : w - Om / ks ≠ 0)
    (egM : gM = √(ms / (2 * π * Ts)) * exp ((-ms) * w ^ 2 / (2 * Ts)))
    (ef1 : f1 = (-(ns * Vs / Ts)) * w * gM / (w - Om / ks)) :
    (ks * w - Om) * f1 = ks * Vs * ns * deriv (fun w ↦ √(ms / (2 * π * Ts)) * exp ((-ms) * w ^ 2 / (2 * Ts))) w / ms := by
  subst ef1 egM
  have hder : HasDerivAt (fun w ↦ √(ms / (2 * π * Ts)) * exp ((-ms) * w ^ 2 / (2 * Ts))) _ w :=
    ((((hasDerivAt_id' _).fun_pow 2).const_mul (-ms)).div_const (2 * Ts)).exp.const_mul (√(ms / (2 * π * Ts)))
  rw [hder.deriv]
  grind

/-- For a phase velocity z > 0 and w ≠ z, the factor w³/(w − z) in the integrand of the perturbed pressure equals w² + z·w plus z² times w/(w − z), the corresponding factor for the perturbed density. -/
theorem pressure_moment_factor_decomposition (z w : ℝ) (hz : 0 < z) (hne : w - z ≠ 0) :
    w ^ 3 / (w - z) = w ^ 2 + z * w + z ^ 2 * w / (w - z) := by
  field_simp
  ring

end VlasovEquationIdentitiesForElectronsAt
